import Mathlib

/-!
# Segregation of a dopant between silicon and its oxide

A dopant divides between silicon and its oxide, occupying sites independently, at most one atom per site. th is the occupied fraction of silicon sites; Ks = exp[(g_ox − g_Si)/kT], with g the standard free energy per dopant atom. Equal chemical potentials give the oxide occupancy θ_ox = th/(th + Ks(1 − th)).

For hops between two neighbouring sites, za and zb are their weights Z = exp(−g/kT), and zz is a shared value of θ/[(1 − θ)Z], θ being occupancy.

During oxidation the interface advances at speed vs; us is its transfer coefficient, ms the dilute equilibrium concentration ratio C_Si/C_ox, and bs the oxide volume formed per silicon volume consumed. With dopant immobile in the oxide and steady on interface sites, the assumed balance bs·vs·C_ox = vs·C_Si − us(C_ox − C_Si/ms) gives C_Si/C_ox = ms(us + bs·vs)/(us + ms·vs).
-/

open Real

namespace SegregationOfADopantBetweenSilicon

/-- The oxide occupancy θ_ox = th/(th + Ks(1 − th)) satisfies the equilibrium relation Ks·θ_ox/(1 − θ_ox) = th/(1 − th). -/
theorem oxide_occupancy_satisfies_equilibrium_relation (th Ks : ℝ) (hth : 0 < th) (hKs : 0 < Ks) (hne : 1 - th / (th + Ks * (1 - th)) ≠ 0)
    (hne1 : th + Ks * (1 - th) ≠ 0) (hne2 : 1 - th ≠ 0) :
    Ks * (th / (th + Ks * (1 - th))) / (1 - th / (th + Ks * (1 - th))) = th / (1 - th) := by
  field_simp
  ring

/-- The ratio th/θ_ox of silicon to oxide occupancy equals Ks times the site-filling factor 1 − (1 − 1/Ks)·th. -/
theorem occupancy_ratio_with_site_filling (th Ks : ℝ) (hth : 0 < th) (hKs : 0 < Ks) (hne : th / (th + Ks * (1 - th)) ≠ 0)
    (hne1 : th + Ks * (1 - th) ≠ 0) :
    th / (th / (th + Ks * (1 - th))) = Ks * (1 - (1 - 1 / Ks) * th) := by
  field_simp
  ring

/-- The ratio (1 − th)/(1 − θ_ox) of the empty-site fractions in silicon and oxide equals the site-filling factor 1 − (1 − 1/Ks)·th. -/
theorem empty_fraction_ratio_eq_site_filling_factor (th Ks : ℝ) (hth : 0 < th) (hKs : 0 < Ks) (hne : 1 - th / (th + Ks * (1 - th)) ≠ 0)
    (hne1 : th + Ks * (1 - th) ≠ 0) :
    (1 - th) / (1 - th / (th + Ks * (1 - th))) = 1 - (1 - 1 / Ks) * th := by
  grind

/-- If two sites have occupancies zz·Z/(1 + zz·Z) with the same zz, then the occupancy of the starting site times the empty fraction of the target, divided by the weight of the starting site, is the same in both directions. These are the one-way hopping fluxes without their common factor. -/
theorem forward_and_backward_hops_balance (za zb zz : ℝ) (hza : 0 < za) (hzb : 0 < zb) (hzz : 0 < zz) :
    zz * za / (1 + zz * za) * (1 - zz * zb / (1 + zz * zb)) / za = zz * zb / (1 + zz * zb) * (1 - zz * za / (1 + zz * za)) / zb := by
  field_simp
  ring

/-- The concentration ratio ms(us + bs·vs)/(us + ms·vs) at the moving interface is a weighted mean of ms and bs, with weight us/(us + ms·vs) on the equilibrium value ms. -/
theorem moving_interface_ratio_as_weighted_mean (us vs ms bs : ℝ) (hus : 0 < us) (hvs : 0 < vs) (hms : 0 < ms) (hbs : 0 < bs) :
    ms * (us + bs * vs) / (us + ms * vs) = bs + (ms - bs) * us / (us + ms * vs) := by
  field_simp
  ring

/-- The concentration ratio at the moving interface, divided by its equilibrium value ms, is (us + bs·vs)/(us + ms·vs). One minus this quotient equals (ms − bs)·vs/(us + ms·vs). -/
theorem moving_interface_fractional_deviation (us vs ms bs : ℝ) (hus : 0 < us) (hvs : 0 < vs) (hms : 0 < ms) (hbs : 0 < bs) :
    1 - (us + bs * vs) / (us + ms * vs) = (ms - bs) * vs / (us + ms * vs) := by
  field_simp
  ring

end SegregationOfADopantBetweenSilicon
